import Mathlib

/-!
# Growth law of a CoSi₂ precipitate under recoil dissolution

A spherical CoSi₂ precipitate of radius x lies in irradiated silicon. Dilute dissolved Co forms a stationary diffusion field with diffusion coefficient Ds; r is the distance from the centre. The Co concentration is cs far away and cr at the interface. The linearised Gibbs–Thomson law gives cr = ces(1+Ls/x), with flat-interface solubility ces and capillary length Ls. Recoils remove ps Co atoms per unit interface area and time, independently of x. The net gain, inward diffusive flux minus ps, equals the precipitate's Co number density times its radial growth rate. With aa = ps/Ds, the stationary radii u and w, when they exist, satisfy aa(u+w) = cs−ces and aa·u·w = ces·Ls. Under a Co beam with distant flat sinks, the excess cs−ces is z/Ds, where the supply coefficient z is proportional to the beam flux. All variables are positive.
-/

open Real

namespace GrowthLawOfACosiPrecipitate

/-- For the concentration profile cs + (cr − cs)x/r, the radial gradient multiplied by r² equals (cs − cr)x at every distance r. -/
theorem radial_gradient_times_r_squared_is_constant (r x cs cr : ℝ) (hr : 0 < r) (hx : 0 < x) (hcs : 0 < cs) (hcr : 0 < cr) :
    r ^ 2 * deriv (fun r ↦ cs + (cr - cs) * x / r) r = (cs - cr) * x := by
  have hder : HasDerivAt (fun r ↦ cs + (cr - cs) * x / r) _ r :=
    ((hasDerivAt_const _ ((cr - cs) * x)).fun_div (hasDerivAt_id' _) (by positivity)).const_add cs
  rw [hder.deriv]
  field_simp
  ring

/-- For the same profile, the inward diffusive flux per unit area at the interface, Ds times the radial gradient at r = x, equals Ds(cs − cr)/x. -/
theorem inward_diffusive_flux_at_interface (x Ds cs cr : ℝ) (hx : 0 < x) (hDs : 0 < Ds) (hcs : 0 < cs) (hcr : 0 < cr) :
    Ds * deriv (fun r ↦ cs + (cr - cs) * x / r) x = Ds * (cs - cr) / x := by
  have hder : HasDerivAt (fun r ↦ cs + (cr - cs) * x / r) _ x :=
    ((hasDerivAt_const _ ((cr - cs) * x)).fun_div (hasDerivAt_id' _) (by positivity)).const_add cs
  rw [hder.deriv]
  field_simp
  ring

/-- With the interface concentration ces(1 + Ls/x), the net gain equals Ds/x times what remains of the excess cs − ces after subtracting the recoil term ps·x/Ds and the capillary term ces·Ls/x. -/
theorem net_gain_as_excess_minus_recoil_and_capillary_terms (x Ds ps ces Ls cs : ℝ) (hx : 0 < x) (hDs : 0 < Ds) (hps : 0 < ps) (hces : 0 < ces)
    (hLs : 0 < Ls) (hcs : 0 < cs) :
    Ds * (cs - ces * (1 + Ls / x)) / x - ps = Ds / x * (cs - ces - ps * x / Ds - ces * Ls / x) := by
  field_simp
  ring

/-- The net gain equals −Ds/x² times the quadratic ps·x²/Ds − (cs − ces)x + ces·Ls in the radius x. -/
theorem net_gain_in_terms_of_quadratic_in_radius (x Ds ps ces Ls cs : ℝ) (hx : 0 < x) (hDs : 0 < Ds) (hps : 0 < ps) (hces : 0 < ces)
    (hLs : 0 < Ls) (hcs : 0 < cs) :
    Ds * (cs - ces * (1 + Ls / x)) / x - ps = (-(Ds / x ^ 2)) * (ps * x ^ 2 / Ds - (cs - ces) * x + ces * Ls) := by
  field_simp
  ring

/-- With the excess written as aa(u + w) and the capillary term as aa·u·w/x, the net gain factors as −Ds·aa(x − u)(x − w)/x². -/
theorem net_gain_factors_over_stationary_radii (x u w Ds aa : ℝ) (hx : 0 < x) (hu : 0 < u) (hw : 0 < w) (hDs : 0 < Ds) (haa : 0 < aa) :
    Ds / x * (aa * (u + w) - aa * x - aa * u * w / x) = (-Ds) * aa * (x - u) * (x - w) / x ^ 2 := by
  field_simp
  ring

/-- The derivative of the factored net gain −ps(x − u)(x − w)/x² with respect to the radius x, taken at the stationary radius u, equals −ps(u − w)/u². -/
theorem slope_of_net_gain_at_stationary_radius (u w ps : ℝ) (hu : 0 < u) (hw : 0 < w) (hps : 0 < ps) :
    deriv (fun x ↦ (-ps) * (x - u) * (x - w) / x ^ 2) u = (-ps) * (u - w) / u ^ 2 := by
  have hder : HasDerivAt (fun x ↦ (-ps) * (x - u) * (x - w) / x ^ 2) _ u :=
    ((((hasDerivAt_id' _).sub_const u).const_mul (-ps)).fun_mul ((hasDerivAt_id' _).sub_const w)).fun_div ((hasDerivAt_id' _).fun_pow 2) (by positivity)
  rw [hder.deriv]
  field_simp
  ring

/-- When the excess concentration is z/Ds, the net gain equals the supply z/x minus the recoil loss ps minus the capillary loss Ds·ces·Ls/x². -/
theorem net_gain_under_cobalt_beam (x z Ds ps ces Ls : ℝ) (hx : 0 < x) (hz : 0 < z) (hDs : 0 < Ds) (hps : 0 < ps)
    (hces : 0 < ces) (hLs : 0 < Ls) :
    Ds / x * (z / Ds - ps * x / Ds - ces * Ls / x) = z / x - ps - Ds * ces * Ls / x ^ 2 := by
  field_simp

end GrowthLawOfACosiPrecipitate
